import Mathlib

/-!
# Late-stage pinhole count in a film grown from random nuclei

A barrier film grows from nuclei that appear simultaneously at Poisson-distributed positions on a flat surface with opposite edges joined. Each nucleus covers a disc of the same radius, and the film is the union of these discs. In the theorems, n is the number of nuclei per unit area, rr is the disc radius, A is the area of the surface, and x = π·n·rr² is the summed disc area per unit area, with overlaps counted repeatedly.

The mean number of pinholes minus islands per nucleus is (x − 1)·exp(−x). In the late stage, where x > 1 and exp(−x)/(x − 1) ≪ 1, islands are negligible and the mean number of pinholes is approximately M = n·A·(x − 1)·exp(−x). Eliminating n gives M = [A/(π·rr²)]·x·(x − 1)·exp(−x). These expressions are taken as given, and the theorems compute their derivatives.
-/

open Real

namespace LateStagePinholeCountInA

/-- For x > 0, the derivative with respect to x of (x − 1)·exp(−x), the late-stage expression for the number of pinholes per nucleus, is (2 − x)·exp(−x). -/
theorem deriv_late_stage_holes_per_nucleus (x : ℝ) (hx : 0 < x) :
    deriv (fun x ↦ (x - 1) * exp (-x)) x = (2 - x) * exp (-x) := by
  have hder : HasDerivAt (fun x ↦ (x - 1) * exp (-x)) _ x :=
    ((hasDerivAt_id' _).sub_const 1).fun_mul (hasDerivAt_id' _).fun_neg.exp
  rw [hder.deriv]
  ring

/-- For positive n, rr and A with x = π·n·rr² ≠ 1, the late-stage expression M = n·A·(x − 1)·exp(−x) for the pinhole count satisfies n·∂M/∂n = (1 + x/(x − 1) − x)·M at fixed radius rr and area A. -/
theorem hole_count_sensitivity_to_nucleus_density (n rr A : ℝ) (hn : 0 < n) (hrr : 0 < rr) (hA : 0 < A) (hne : π * n * rr ^ 2 - 1 ≠ 0) :
    n * deriv (fun n ↦ n * A * (π * n * rr ^ 2 - 1) * exp ((-π) * n * rr ^ 2)) n = (1 + π * n * rr ^ 2 / (π * n * rr ^ 2 - 1) - π * n * rr ^ 2) * n * A * (π * n * rr ^ 2 - 1) * exp (-(π * n * rr ^ 2)) := by
  have hder : HasDerivAt (fun n ↦ n * A * (π * n * rr ^ 2 - 1) * exp ((-π) * n * rr ^ 2)) _ n :=
    (((hasDerivAt_id' _).mul_const A).fun_mul ((((hasDerivAt_id' _).const_mul π).mul_const (rr ^ 2)).sub_const 1)).fun_mul (((hasDerivAt_id' _).const_mul (-π)).mul_const (rr ^ 2)).exp
  rw [hder.deriv]
  grind

/-- For x > 0, the derivative with respect to x of x·(x − 1)·exp(−x), the factor that carries the x-dependence of the late-stage pinhole count at fixed radius, is −(x² − 3x + 1)·exp(−x). -/
theorem deriv_hole_count_factor_at_fixed_radius (x : ℝ) (hx : 0 < x) :
    deriv (fun x ↦ x * (x - 1) * exp (-x)) x = (-(x ^ 2 - 3 * x + 1)) * exp (-x) := by
  have hder : HasDerivAt (fun x ↦ x * (x - 1) * exp (-x)) _ x :=
    ((hasDerivAt_id' _).fun_mul ((hasDerivAt_id' _).sub_const 1)).fun_mul (hasDerivAt_id' _).fun_neg.exp
  rw [hder.deriv]
  ring

end LateStagePinholeCountInA
